import Mathlib

/-!
# Hyperdynamics clock: variance and Laplace transform of the reading per visit

In hyperdynamics, a system runs on a potential raised by a bias ΔV ≥ 0 that vanishes on a well's boundary, and a clock advances by Δt·exp(βΔV) per time step Δt, with β = 1/(k_B·T). Assume classical, canonical, ergodic dynamics, transition-state theory, and that a visit to the well consists of independent blocks, each ending the visit with probability uu regardless of its clock increment θ. The number of blocks is then geometric, and the visit's clock reading Θ is the sum of their increments.

The increment θ has mean mu and standard deviation sg. With K the total physical escape rate, K·mu = uu. For the Laplace variable zz, the remainder rem is defined by φ = E[exp(−zz·K·θ)] = 1 − zz·uu + rem. The theorems are algebraic steps that take the expressions for the mean and variance of Θ and the Laplace transform of K·Θ as given.
-/

open Real

namespace HyperdynamicsClockVarianceAndLaplaceTransform

/-- For positive mu, sg and uu, the variance of the clock reading, sg²/uu + mu²·(1 − uu)/uu², divided by the square of its mean mu/uu, equals 1 − uu + uu·sg²/mu². -/
theorem clock_reading_variance_over_squared_mean (mu sg uu : ℝ) (hmu : 0 < mu) (hsg : 0 < sg) (huu : 0 < uu) :
    (sg ^ 2 / uu + mu ^ 2 * (1 - uu) / uu ^ 2) / (mu / uu) ^ 2 = 1 - uu + uu * sg ^ 2 / mu ^ 2 := by
  field_simp
  ring

/-- With φ = 1 − zz·uu + rem, the expression uu·φ/(1 − (1 − uu)·φ) for the Laplace transform of the scaled clock reading K·Θ equals φ/(φ + zz − rem/uu), provided zz, uu and rem are positive and both denominators are nonzero. -/
theorem clock_reading_laplace_transform_in_terms_of_remainder (zz uu rem : ℝ) (hzz : 0 < zz) (huu : 0 < uu) (hrem : 0 < rem)
    (hne : 1 - (1 - uu) * (1 - zz * uu + rem) ≠ 0)
    (hne1 : 1 - zz * uu + rem + zz - rem / uu ≠ 0) :
    uu * (1 - zz * uu + rem) / (1 - (1 - uu) * (1 - zz * uu + rem)) = (1 - zz * uu + rem) / (1 - zz * uu + rem + zz - rem / uu) := by
  field_simp
  ring

end HyperdynamicsClockVarianceAndLaplaceTransform
